import Mathlib

/-!
# Spinodal and critical point of a polydisperse Flory–Huggins solution

A polydisperse polymer solution is modelled as an incompressible Flory–Huggins lattice, with interaction parameter χ independent of composition and chain length. Lengths count lattice sites. For three species, p1, p2, p3 are volume fractions, ptot their sum, and r1, r2, r3 chain lengths. The weight-average length is rw (or rwt), the z-average rz (or rzt).

The following expressions are taken as given. At polymer fraction φ the spinodal is χ = [1/(1−φ) + 1/(rw·φ)]/2; phm and chim are φ and χ at its minimum, and chic is χ at the critical point. That point is locally stable for positive K = 3 + 2/√rz − r_{z+1}/rz, where r_{z+1} is the (z+1)-average length. For a log-normal distribution with dispersity Qs (weight average over number average), rz = Qs·rw and r_{z+1} = Qs²·rw, and KQ denotes its K.
-/

open Real

namespace SpinodalAndCriticalPointOfA

/-- At the polymer fraction phm = 1/(1 + √rw), the spinodal takes the value chim = (1 + 1/√rw)²/2. -/
theorem spinodal_value_at_phm (rw chim phm : ℝ) (hrw : 0 < rw) (hne : 1 - phm ≠ 0)
    (echim : chim = (1 + 1 / √rw) ^ 2 / 2) (ephm : phm = 1 / (1 + √rw)) :
    (1 / (1 - phm) + 1 / (rw * phm)) / 2 = chim := by
  subst ephm echim
  grind

/-- For a polymer of three species, the z-average chain length minus the weight average equals the mass-weighted variance of the chain length divided by the weight average. -/
theorem z_minus_weight_average_eq_variance_div_weight_average (p1 p2 p3 r1 r2 r3 ptot rwt rzt : ℝ) (hp1 : 0 < p1) (hp2 : 0 < p2) (hp3 : 0 < p3)
    (hr1 : 0 < r1) (hr2 : 0 < r2) (hr3 : 0 < r3) (eptot : ptot = p1 + p2 + p3)
    (erwt : rwt = (p1 * r1 + p2 * r2 + p3 * r3) / ptot)
    (erzt : rzt = (p1 * r1 ^ 2 + p2 * r2 ^ 2 + p3 * r3 ^ 2) / (p1 * r1 + p2 * r2 + p3 * r3)) :
    rzt - rwt = (p1 * (r1 - rwt) ^ 2 + p2 * (r2 - rwt) ^ 2 + p3 * (r3 - rwt) ^ 2) / (ptot * rwt) := by
  subst erzt erwt eptot
  field_simp
  ring

/-- The critical interaction parameter chic = (1 + 1/√rz)(1 + √rz/rw)/2 minus the value chim = (1 + 1/√rw)²/2 at the spinodal minimum equals (√rz − √rw)²/(2·rw·√rz). -/
theorem critical_chi_minus_spinodal_minimum_chi (rw rz chic chim : ℝ) (hrw : 0 < rw) (hrz : 0 < rz)
    (echic : chic = (1 + 1 / √rz) * (1 + √rz / rw) / 2)
    (echim : chim = (1 + 1 / √rw) ^ 2 / 2) :
    chic - chim = (√rz - √rw) ^ 2 / (2 * rw * √rz) := by
  subst echim echic
  grind

/-- With the log-normal averages rz = Qs·rw and r_{z+1} = Qs²·rw inserted, the stability coefficient K of the critical point equals 3 − Qs + 2/√(Qs·rw). -/
theorem stability_coefficient_for_log_normal_averages (rw Qs KQ : ℝ) (hrw : 0 < rw) (hQs : 0 < Qs) (eKQ : KQ = 3 - Qs + 2 / √(Qs * rw)) :
    3 + 2 / √(Qs * rw) - Qs ^ 2 * rw / (Qs * rw) = KQ := by
  subst eKQ
  field_simp
  ring

end SpinodalAndCriticalPointOfA
